import Mathlib

/-!
# Transient and emission rates of an acceptor level that emits to both bands

An acceptor level of density u lies in the depletion layer of an n-type semiconductor with donor density nd. Nothing is captured; filled levels emit electrons at constant rate a, empty ones emit holes at constant rate b. All start filled; nt is the filled density at time t. For a one-sided junction at constant band bending, the squared capacitance C² is proportional to nd − nt.

The emission rates come from detailed balance in thermal equilibrium, with nondegenerate carriers and filled fraction f. With Fermi energy E_F, level energy E_t, band edges E_c, E_v and thermal energy kT, y = (E_t−E_F)/kT, z = (E_c−E_F)/kT and g = (E_F−E_v)/kT. The capture coefficient cs and effective density of states gs refer to the conduction band for electrons and to the valence band for holes.
-/

open Real

namespace TransientAndEmissionRatesOfAn

/-- For t > 0, the filled density nt = u·(b + a·exp(−(a + b)t))/(a + b) satisfies the rate equation: its time derivative is the gain by hole emission, b·(u − nt), minus the loss by electron emission, a·nt. -/
theorem transient_satisfies_rate_equation (a b u t nt : ℝ) (ha : 0 < a) (hb : 0 < b) (hu : 0 < u) (ht : 0 < t)
    (ent : nt = u * (b + a * exp ((-(a + b)) * t)) / (a + b)) :
    deriv (fun t ↦ u * (b + a * exp ((-(a + b)) * t)) / (a + b)) t = b * (u - nt) - a * nt := by
  subst ent
  have hder : HasDerivAt (fun t ↦ u * (b + a * exp ((-(a + b)) * t)) / (a + b)) _ t :=
    (((((hasDerivAt_id' _).const_mul (-(a + b))).exp.const_mul a).const_add b).const_mul u).div_const (a + b)
  rw [hder.deriv]
  field_simp
  ring

/-- Along the transient, 1 − (nd − nt)/(nd − u·b/(a + b)), which stands for the relative deficit 1 − C²/C∞² of the squared capacitance from its final value, equals u·a·exp(−(a + b)t)/(nd·(a + b) − u·b). -/
theorem squared_capacitance_deficit_decays_at_summed_rate (a b u t nd nt : ℝ) (ha : 0 < a) (hb : 0 < b) (hu : 0 < u) (ht : 0 < t) (hnd : 0 < nd)
    (hne : nd - u * b / (a + b) ≠ 0) (hne1 : nd * (a + b) - u * b ≠ 0)
    (ent : nt = u * (b + a * exp ((-(a + b)) * t)) / (a + b)) :
    1 - (nd - nt) / (nd - u * b / (a + b)) = u * a * exp ((-(a + b)) * t) / (nd * (a + b) - u * b) := by
  subst ent
  field_simp
  ring

/-- For a level above the Fermi energy with f = 1/(1 + exp y) and electron density n = gs·exp(−z), the detailed-balance expression cs·n·(1 − f)/f for the electron emission rate equals cs·gs·exp(−(z − y)), where z − y = (E_c − E_t)/kT. -/
theorem electron_emission_rate_from_detailed_balance (y z cs gs f : ℝ) (hy : 0 < y) (hz : 0 < z) (hcs : 0 < cs) (hgs : 0 < gs)
    (ef : f = 1 / (1 + exp y)) :
    cs * gs * exp (-z) * (1 - f) / f = cs * gs * exp (-(z - y)) := by
  subst ef
  simp only [Real.exp_add, Real.exp_sub, Real.exp_neg]
  field_simp
  ring

/-- For a level above the Fermi energy with f = 1/(1 + exp y) and hole density p = gs·exp(−g), the detailed-balance expression cs·p·f/(1 − f) for the hole emission rate equals cs·gs·exp(−(g + y)), where g + y = (E_t − E_v)/kT. -/
theorem hole_emission_rate_from_detailed_balance (y g cs gs f : ℝ) (hy : 0 < y) (hg : 0 < g) (hcs : 0 < cs) (hgs : 0 < gs)
    (hne : 1 - f ≠ 0) (ef : f = 1 / (1 + exp y)) :
    cs * gs * exp (-g) * f / (1 - f) = cs * gs * exp (-(g + y)) := by
  subst ef
  simp only [Real.exp_add, Real.exp_sub, Real.exp_neg]
  field_simp
  ring

end TransientAndEmissionRatesOfAn
